import Mathlib

/-!
# Dissociation energies of the benzyltrimethyltin cation from a thermochemical cycle

Benzyltrimethyltin, P, breaks at its tin–benzyl bond into the trimethyltin radical A and the benzyl radical B. In the parent ion P⁺ the same bond can break with the charge on either fragment. EP, EA and EB are the energies of the neutral species P, A and B; EPp, EAp and EBp are those of the cations P⁺, A⁺ and B⁺. Each is the energy of an isolated gas-phase species in its lowest rovibronic level, with zero-point energy included and center-of-mass motion excluded. A free electron at rest has zero energy. The neutral dissociation energy is EA + EB - EP, and the adiabatic ionization energies of P, A and B are EPp - EP, EAp - EA and EBp - EB.
-/

open Real

namespace DissociationEnergiesOfTheBenzyltrimethyltinCation

/-- The neutral dissociation energy plus the ionization energy of the trimethyltin radical minus that of the parent equals the dissociation energy of the parent ion into the trimethyltin cation and the benzyl radical. -/
theorem dissociation_energy_to_trimethyltin_cation (EP EPp EA EAp EB : ℝ) :
    EA + EB - EP + (EAp - EA) - (EPp - EP) = EAp + EB - EPp := by
  ring

/-- The neutral dissociation energy plus the ionization energy of the benzyl radical minus that of the parent equals the dissociation energy of the parent ion into the trimethyltin radical and the benzyl cation. -/
theorem dissociation_energy_to_benzyl_cation (EP EPp EA EB EBp : ℝ) :
    EA + EB - EP + (EBp - EB) - (EPp - EP) = EA + EBp - EPp := by
  ring

end DissociationEnergiesOfTheBenzyltrimethyltinCation
